import Mathlib

/-!
# Shear flow of a gas with wall slip between an oscillating crystal face and a fixed wall

A microbalance crystal face at height zz = 0 moves along itself with velocity U exp(iωt). Gas of density ρ, viscosity η and stress relaxation time τ fills the gap up to a parallel wall at rest at zz = hh. The gas velocity profile is, up to a constant factor, u = sinh(kk(hh − zz)) + ze·cosh(kk(hh − zz)), where kk is the shear wavenumber, kk² = iωρ(1 + iωτ)/η. The shear stress is σ = Z_w(du/dzz)/kk, with wave impedance Z_w = η·kk/(1 + iωτ). The gas is assumed to slip at both walls with slip length b: u(0) − U = (b/η)σ(0) and u(hh) = −(b/η)σ(hh). The dimensionless slip parameter is ze = bZ_w/η, and the load impedance is Z = −σ(0)/U. Physically kk and ze are complex; the theorems take kk, ze and hh real and positive.
-/

open Real

namespace ShearFlowOfAGasWith

/-- For real positive kk, hh and ze, the profile u satisfies the slip condition at the fixed wall: u = −ze·(du/dzz)/kk at zz = hh. -/
theorem velocity_profile_satisfies_slip_condition_at_fixed_wall (kk hh ze : ℝ) (hkk : 0 < kk) (hhh : 0 < hh) (hze : 0 < ze) :
    sinh (kk * (hh - hh)) + ze * cosh (kk * (hh - hh)) = (-ze) * (deriv (fun zz ↦ sinh (kk * (hh - zz)) + ze * cosh (kk * (hh - zz))) hh / kk) := by
  have hder : HasDerivAt (fun zz ↦ sinh (kk * (hh - zz)) + ze * cosh (kk * (hh - zz))) _ hh :=
    (((hasDerivAt_id' _).const_sub hh).const_mul kk).sinh.fun_add ((((hasDerivAt_id' _).const_sub hh).const_mul kk).cosh.const_mul ze)
  rw [hder.deriv]
  simp only [Real.sinh_eq, Real.cosh_eq, Real.tanh_eq_sinh_div_cosh]
  field_simp
  ring

/-- For real positive kk, hh and ze and a nonzero face velocity U = u(0) − ze·u′(0)/kk, the impedance ratio Z/Z_w = (−u′(0)/kk)/U equals (1 + ze·tanh(kk·hh))/(2·ze + (1 + ze²)·tanh(kk·hh)), where u′ = du/dzz. -/
theorem load_impedance_over_wave_impedance_of_gap_with_slip (kk hh ze : ℝ) (hkk : 0 < kk) (hhh : 0 < hh) (hze : 0 < ze)
    (hne : sinh (kk * (hh - 0)) + ze * cosh (kk * (hh - 0)) - ze * (deriv (fun zz ↦ sinh (kk * (hh - zz)) + ze * cosh (kk * (hh - zz))) 0 / kk) ≠ 0) :
    (-(deriv (fun zz ↦ sinh (kk * (hh - zz)) + ze * cosh (kk * (hh - zz))) 0 / kk)) / (sinh (kk * (hh - 0)) + ze * cosh (kk * (hh - 0)) - ze * (deriv (fun zz ↦ sinh (kk * (hh - zz)) + ze * cosh (kk * (hh - zz))) 0 / kk)) = (1 + ze * tanh (kk * hh)) / (2 * ze + (1 + ze ^ 2) * tanh (kk * hh)) := by
  have hder : HasDerivAt (fun zz ↦ sinh (kk * (hh - zz)) + ze * cosh (kk * (hh - zz))) _ 0 :=
    (((hasDerivAt_id' _).const_sub hh).const_mul kk).sinh.fun_add ((((hasDerivAt_id' _).const_sub hh).const_mul kk).cosh.const_mul ze)
  rw [hder.deriv]
  simp only [Real.sinh_eq, Real.cosh_eq, Real.tanh_eq_sinh_div_cosh]
  field_simp
  ring

end ShearFlowOfAGasWith
